import Mathlib

/-!
# Grain-boundary insertion stress in a growing film and its extrapolation from three grain widths

A film with columnar grains of width Ls grows at rate Rs. Each layer (height ha, biaxial modulus Ms) starts at tension tens, takes adatoms (volume vol, excess chemical potential dm) into its grain boundaries for time ha/Rs, and is then sealed. At time tt and stress sol, the insertion rate per boundary length is assumed to be kx·(dm+sol·vol)/th, with rate coefficient kx and th = k_BT. The limiting stress is −dm/vol; ells and lam both denote the length ℓ = Ms·kx·vol²/(Rs·th).

Films with grain widths L₁/n have incremental stresses pC+amp·qsⁿ, where pC is the limiting stress, amp = tens−pC and qs = exp(−ℓ/L₁). The stresses for n = 1, 2, 3 are x1, x2, x3, and Q = (x3−x2)/(x2−x1). Tension counts as positive. Theorems with parameters pC or x1, x2, x3 assume them positive, although the limit −dm/vol is compressive.
-/

open Real

namespace GrainBoundaryInsertionStressInA

/-- The stress sol = −dm/vol + (tens + dm/vol)·exp(−ells·Rs·tt/(ha·Ls)) has a time derivative equal to −Ms·vol/(Ls·ha) times the insertion rate kx·(dm + sol·vol)/th. -/
theorem exponential_relaxation_solves_insertion_rate_equation (th Ms vol Ls ha dm kx Rs tt tens ells sol : ℝ) (hth : 0 < th) (hMs : 0 < Ms)
    (hvol : 0 < vol) (hLs : 0 < Ls) (hha : 0 < ha) (hdm : 0 < dm) (hkx : 0 < kx)
    (hRs : 0 < Rs) (htt : 0 < tt) (htens : 0 < tens)
    (eells : ells = Ms * kx * vol ^ 2 / (Rs * th))
    (esol : sol = (-dm) / vol + (tens + dm / vol) * exp ((-ells) * Rs * tt / (ha * Ls))) :
    deriv (fun tt ↦ (-dm) / vol + (tens + dm / vol) * exp ((-(Ms * kx * vol ^ 2 / (Rs * th))) * Rs * tt / (ha * Ls))) tt = (-(Ms * vol / (Ls * ha))) * kx * (dm + sol * vol) / th := by
  subst esol eells
  have hder : HasDerivAt (fun tt ↦ (-dm) / vol + (tens + dm / vol) * exp ((-(Ms * kx * vol ^ 2 / (Rs * th))) * Rs * tt / (ha * Ls))) _ tt :=
    ((((hasDerivAt_id' _).const_mul ((-(Ms * kx * vol ^ 2 / (Rs * th))) * Rs)).div_const (ha * Ls)).exp.const_mul (tens + dm / vol)).const_add ((-dm) / vol)
  rw [hder.deriv]
  field_simp
  ring

/-- At the sealing time ha/Rs the relaxing stress equals −dm/vol + (tens + dm/vol)·exp(−ells/Ls), which does not contain the layer height. -/
theorem sealed_stress_independent_of_layer_height (th Ms vol Ls ha dm kx Rs tens ells : ℝ) (hth : 0 < th) (hMs : 0 < Ms) (hvol : 0 < vol)
    (hLs : 0 < Ls) (hha : 0 < ha) (hdm : 0 < dm) (hkx : 0 < kx) (hRs : 0 < Rs)
    (htens : 0 < tens) (eells : ells = Ms * kx * vol ^ 2 / (Rs * th)) :
    (-dm) / vol + (tens + dm / vol) * exp ((-(Ms * kx * vol ^ 2 / (Rs * th))) * Rs * (ha / Rs) / (ha * Ls)) = (-dm) / vol + (tens + dm / vol) * exp ((-ells) / Ls) := by
  subst eells
  field_simp

/-- For stresses xn = pC + amp·qsⁿ with pC, amp and qs positive, the three-film formula (x1·x3 − x2²)/(x1 + x3 − 2·x2) returns pC, provided its denominator is nonzero. -/
theorem three_film_formula_recovers_limiting_stress (pC amp qs : ℝ) (hpC : 0 < pC) (hamp : 0 < amp) (hqs : 0 < qs)
    (hne : pC + amp * qs + (pC + amp * qs ^ 3) - 2 * (pC + amp * qs ^ 2) ≠ 0) :
    ((pC + amp * qs) * (pC + amp * qs ^ 3) - (pC + amp * qs ^ 2) ^ 2) / (pC + amp * qs + (pC + amp * qs ^ 3) - 2 * (pC + amp * qs ^ 2)) = pC := by
  grind

/-- At the model stresses, with pC, amp and qs positive and qs ≠ 1, the derivative of the three-film formula for the limiting stress with respect to x1 is qs²/(1 − qs)². -/
theorem limiting_stress_sensitivity_to_first_film (pC amp qs : ℝ) (hpC : 0 < pC) (hamp : 0 < amp) (hqs : 0 < qs)
    (hne : pC + amp * qs + (pC + amp * qs ^ 3) - 2 * (pC + amp * qs ^ 2) ≠ 0)
    (hne1 : (1 - qs) ^ 2 ≠ 0) :
    deriv (fun x1 ↦ (x1 * (pC + amp * qs ^ 3) - (pC + amp * qs ^ 2) ^ 2) / (x1 + (pC + amp * qs ^ 3) - 2 * (pC + amp * qs ^ 2))) (pC + amp * qs) = qs ^ 2 / (1 - qs) ^ 2 := by
  have hder : HasDerivAt (fun x1 ↦ (x1 * (pC + amp * qs ^ 3) - (pC + amp * qs ^ 2) ^ 2) / (x1 + (pC + amp * qs ^ 3) - 2 * (pC + amp * qs ^ 2))) _ (pC + amp * qs) :=
    (((hasDerivAt_id' _).mul_const (pC + amp * qs ^ 3)).sub_const ((pC + amp * qs ^ 2) ^ 2)).fun_div (((hasDerivAt_id' _).add_const (pC + amp * qs ^ 3)).sub_const (2 * (pC + amp * qs ^ 2))) (by positivity)
  rw [hder.deriv]
  grind

/-- At the model stresses, with pC, amp and qs positive and qs ≠ 1, the derivative of the three-film formula for the limiting stress with respect to x3 is 1/(1 − qs)². -/
theorem limiting_stress_sensitivity_to_third_film (pC amp qs : ℝ) (hpC : 0 < pC) (hamp : 0 < amp) (hqs : 0 < qs)
    (hne : pC + amp * qs + (pC + amp * qs ^ 3) - 2 * (pC + amp * qs ^ 2) ≠ 0)
    (hne1 : (1 - qs) ^ 2 ≠ 0) :
    deriv (fun x3 ↦ ((pC + amp * qs) * x3 - (pC + amp * qs ^ 2) ^ 2) / (pC + amp * qs + x3 - 2 * (pC + amp * qs ^ 2))) (pC + amp * qs ^ 3) = 1 / (1 - qs) ^ 2 := by
  have hder : HasDerivAt (fun x3 ↦ ((pC + amp * qs) * x3 - (pC + amp * qs ^ 2) ^ 2) / (pC + amp * qs + x3 - 2 * (pC + amp * qs ^ 2))) _ (pC + amp * qs ^ 3) :=
    (((hasDerivAt_id' _).const_mul (pC + amp * qs)).sub_const ((pC + amp * qs ^ 2) ^ 2)).fun_div (((hasDerivAt_id' _).const_add (pC + amp * qs)).sub_const (2 * (pC + amp * qs ^ 2))) (by positivity)
  rw [hder.deriv]
  grind

/-- For positive parameters, Ls times the derivative of the stress pC + amp·exp(−lam/Ls) with respect to Ls equals the excess of that stress over pC, multiplied by lam/Ls. -/
theorem stress_sensitivity_to_relative_grain_width (Ls pC amp lam : ℝ) (hLs : 0 < Ls) (hpC : 0 < pC) (hamp : 0 < amp) (hlam : 0 < lam) :
    Ls * deriv (fun Ls ↦ pC + amp * exp ((-lam) / Ls)) Ls = amp * exp ((-lam) / Ls) * lam / Ls := by
  have hder : HasDerivAt (fun Ls ↦ pC + amp * exp ((-lam) / Ls)) _ Ls :=
    (((hasDerivAt_const _ (-lam)).fun_div (hasDerivAt_id' _) (by positivity)).exp.const_mul amp).const_add pC
  rw [hder.deriv]
  field_simp
  ring

/-- The stress shifts from a common relative error in the grain widths, proportional to qs, 2·qs² and 3·qs³, cancel when weighted with qs², −2·qs and 1. These are the three films' weights in the limiting stress without their common factor 1/(1 − qs)². -/
theorem weighted_shifts_from_common_grain_width_error_cancel (qs : ℝ) (hqs : 0 < qs) :
    qs ^ 2 * qs + 3 * qs ^ 3 = 2 * (2 * qs) * qs ^ 2 := by
  ring

/-- For positive stresses with x1 ≠ x2 and x2 ≠ x3, the inferred initial tension x1 − (x2 − x1)²/(x3 − x2) has the derivative 1 + 2/Q with respect to x1. -/
theorem initial_tension_sensitivity_to_first_film (x1 x2 x3 Q : ℝ) (hx1 : 0 < x1) (hx2 : 0 < x2) (hx3 : 0 < x3) (hne : x2 - x1 ≠ 0)
    (hne1 : x3 - x2 ≠ 0) (hne2 : Q ≠ 0) (eQ : Q = (x3 - x2) / (x2 - x1)) :
    deriv (fun x1 ↦ x1 - (x2 - x1) ^ 2 / (x3 - x2)) x1 = 1 + 2 / Q := by
  subst eQ
  have hder : HasDerivAt (fun x1 ↦ x1 - (x2 - x1) ^ 2 / (x3 - x2)) _ x1 :=
    (hasDerivAt_id' _).fun_sub ((((hasDerivAt_id' _).const_sub x2).fun_pow 2).div_const (x3 - x2))
  rw [hder.deriv]
  field_simp
  ring

/-- For positive stresses with x1 ≠ x2 and x2 ≠ x3, the inferred initial tension x1 − (x2 − x1)²/(x3 − x2) has the derivative −2/Q − 1/Q² with respect to x2. -/
theorem initial_tension_sensitivity_to_second_film (x1 x2 x3 Q : ℝ) (hx1 : 0 < x1) (hx2 : 0 < x2) (hx3 : 0 < x3) (hne : x2 - x1 ≠ 0)
    (hne1 : x3 - x2 ≠ 0) (hne2 : Q ≠ 0) (hne3 : Q ^ 2 ≠ 0) (eQ : Q = (x3 - x2) / (x2 - x1)) :
    deriv (fun x2 ↦ x1 - (x2 - x1) ^ 2 / (x3 - x2)) x2 = (-2) / Q - 1 / Q ^ 2 := by
  subst eQ
  have hder : HasDerivAt (fun x2 ↦ x1 - (x2 - x1) ^ 2 / (x3 - x2)) _ x2 :=
    ((((hasDerivAt_id' _).sub_const x1).fun_pow 2).fun_div ((hasDerivAt_id' _).const_sub x3) hne1).const_sub x1
  rw [hder.deriv]
  field_simp
  ring

/-- For positive stresses with x1 ≠ x2 and x2 ≠ x3, the inferred initial tension x1 − (x2 − x1)²/(x3 − x2) has the derivative 1/Q² with respect to x3. -/
theorem initial_tension_sensitivity_to_third_film (x1 x2 x3 Q : ℝ) (hx1 : 0 < x1) (hx2 : 0 < x2) (hx3 : 0 < x3) (hne : x2 - x1 ≠ 0)
    (hne1 : x3 - x2 ≠ 0) (hne2 : Q ^ 2 ≠ 0) (eQ : Q = (x3 - x2) / (x2 - x1)) :
    deriv (fun x3 ↦ x1 - (x2 - x1) ^ 2 / (x3 - x2)) x3 = 1 / Q ^ 2 := by
  subst eQ
  have hder : HasDerivAt (fun x3 ↦ x1 - (x2 - x1) ^ 2 / (x3 - x2)) _ x3 :=
    ((hasDerivAt_const _ ((x2 - x1) ^ 2)).fun_div ((hasDerivAt_id' _).sub_const x2) hne1).const_sub x1
  rw [hder.deriv]
  field_simp
  ring

/-- For positive stresses with x1 ≠ x2, the stress x3 + (x3 − x2)²/(x2 − x1) predicted for grain width L₁/4 has the derivative Q² with respect to x1. -/
theorem fourth_film_prediction_sensitivity_to_first_film (x1 x2 x3 Q : ℝ) (hx1 : 0 < x1) (hx2 : 0 < x2) (hx3 : 0 < x3) (hne : x2 - x1 ≠ 0)
    (eQ : Q = (x3 - x2) / (x2 - x1)) :
    deriv (fun x1 ↦ x3 + (x3 - x2) ^ 2 / (x2 - x1)) x1 = Q ^ 2 := by
  subst eQ
  have hder : HasDerivAt (fun x1 ↦ x3 + (x3 - x2) ^ 2 / (x2 - x1)) _ x1 :=
    ((hasDerivAt_const _ ((x3 - x2) ^ 2)).fun_div ((hasDerivAt_id' _).const_sub x2) hne).const_add x3
  rw [hder.deriv]
  field_simp
  ring

/-- For positive stresses with x1 ≠ x2, the stress x3 + (x3 − x2)²/(x2 − x1) predicted for grain width L₁/4 has the derivative −2·Q − Q² with respect to x2. -/
theorem fourth_film_prediction_sensitivity_to_second_film (x1 x2 x3 Q : ℝ) (hx1 : 0 < x1) (hx2 : 0 < x2) (hx3 : 0 < x3) (hne : x2 - x1 ≠ 0)
    (eQ : Q = (x3 - x2) / (x2 - x1)) :
    deriv (fun x2 ↦ x3 + (x3 - x2) ^ 2 / (x2 - x1)) x2 = (-2) * Q - Q ^ 2 := by
  subst eQ
  have hder : HasDerivAt (fun x2 ↦ x3 + (x3 - x2) ^ 2 / (x2 - x1)) _ x2 :=
    ((((hasDerivAt_id' _).const_sub x3).fun_pow 2).fun_div ((hasDerivAt_id' _).sub_const x1) hne).const_add x3
  rw [hder.deriv]
  field_simp
  ring

end GrainBoundaryInsertionStressInA
